import Mathlib

/-!
# Angular momentum, radius and filling of a Laughlin droplet

N identical particles in the lowest Landau level are assumed to be in the Laughlin state Ψ = ∏_{i<j} (zᵢ − zⱼ)ᵐ exp(−Σ|zᵢ|²/4), with z = (x + iy)/ℓ and magnetic length ℓ. Orbital k, zᵏ exp(−|z|²/4), has angular momentum kħ and ⟨r²⟩ = 2(k + 1)ℓ². Counting powers gives the total angular momentum L = ħmN(N − 1)/2 and the highest orbital K = m(N − 1). The radius R is that of a uniform disc with the same ⟨r²⟩ per particle, so R²/ℓ² = 4(L/(Nħ) + 1). The filling is ν = N/(K + 1).

In the theorems, n is N and p is m, both treated as positive reals. The variables z1, z2, z3 are three particles' coordinates, restricted to positive real values, and V3 = (z1 − z2)(z1 − z3)(z2 − z3) is their Vandermonde product.
-/

open Real

namespace AngularMomentumRadiusAndFillingOf

/-- For three particles with m = 2 and positive real coordinates, the degree operator Σ zᵢ ∂/∂zᵢ multiplies the Laughlin polynomial V3² by mN(N − 1)/2 = 6. -/
theorem three_particle_vandermonde_squared_has_degree_six (z1 z2 z3 V3 : ℝ) (hz1 : 0 < z1) (hz2 : 0 < z2) (hz3 : 0 < z3)
    (eV3 : V3 = (z1 - z2) * (z1 - z3) * (z2 - z3)) :
    z1 * deriv (fun z1 ↦ ((z1 - z2) * (z1 - z3) * (z2 - z3)) ^ 2) z1 + z2 * deriv (fun z2 ↦ ((z1 - z2) * (z1 - z3) * (z2 - z3)) ^ 2) z2 + z3 * deriv (fun z3 ↦ ((z1 - z2) * (z1 - z3) * (z2 - z3)) ^ 2) z3 = 2 * 3 * (3 - 1) / 2 * V3 ^ 2 := by
  subst eV3
  have hder1 : HasDerivAt (fun z1 ↦ ((z1 - z2) * (z1 - z3) * (z2 - z3)) ^ 2) _ z1 :=
    ((((hasDerivAt_id' _).sub_const z2).fun_mul ((hasDerivAt_id' _).sub_const z3)).mul_const (z2 - z3)).fun_pow 2
  have hder2 : HasDerivAt (fun z2 ↦ ((z1 - z2) * (z1 - z3) * (z2 - z3)) ^ 2) _ z2 :=
    ((((hasDerivAt_id' _).const_sub z1).mul_const (z1 - z3)).fun_mul ((hasDerivAt_id' _).sub_const z3)).fun_pow 2
  have hder3 : HasDerivAt (fun z3 ↦ ((z1 - z2) * (z1 - z3) * (z2 - z3)) ^ 2) _ z3 :=
    ((((hasDerivAt_id' _).const_sub z1).const_mul (z1 - z2)).fun_mul ((hasDerivAt_id' _).const_sub z2)).fun_pow 2
  rw [hder1.deriv, hder2.deriv, hder3.deriv]
  ring

/-- For three particles with m = 3 and positive real coordinates, the degree operator Σ zᵢ ∂/∂zᵢ multiplies the Laughlin polynomial V3³ by mN(N − 1)/2 = 9. -/
theorem three_particle_vandermonde_cubed_has_degree_nine (z1 z2 z3 V3 : ℝ) (hz1 : 0 < z1) (hz2 : 0 < z2) (hz3 : 0 < z3)
    (eV3 : V3 = (z1 - z2) * (z1 - z3) * (z2 - z3)) :
    z1 * deriv (fun z1 ↦ ((z1 - z2) * (z1 - z3) * (z2 - z3)) ^ 3) z1 + z2 * deriv (fun z2 ↦ ((z1 - z2) * (z1 - z3) * (z2 - z3)) ^ 3) z2 + z3 * deriv (fun z3 ↦ ((z1 - z2) * (z1 - z3) * (z2 - z3)) ^ 3) z3 = 3 * 3 * (3 - 1) / 2 * V3 ^ 3 := by
  subst eV3
  have hder1 : HasDerivAt (fun z1 ↦ ((z1 - z2) * (z1 - z3) * (z2 - z3)) ^ 3) _ z1 :=
    ((((hasDerivAt_id' _).sub_const z2).fun_mul ((hasDerivAt_id' _).sub_const z3)).mul_const (z2 - z3)).fun_pow 3
  have hder2 : HasDerivAt (fun z2 ↦ ((z1 - z2) * (z1 - z3) * (z2 - z3)) ^ 3) _ z2 :=
    ((((hasDerivAt_id' _).const_sub z1).mul_const (z1 - z3)).fun_mul ((hasDerivAt_id' _).sub_const z3)).fun_pow 3
  have hder3 : HasDerivAt (fun z3 ↦ ((z1 - z2) * (z1 - z3) * (z2 - z3)) ^ 3) _ z3 :=
    ((((hasDerivAt_id' _).const_sub z1).const_mul (z1 - z2)).fun_mul ((hasDerivAt_id' _).const_sub z2)).fun_pow 3
  rw [hder1.deriv, hder2.deriv, hder3.deriv]
  ring

/-- With L/ħ = mN(N − 1)/2 inserted, the squared disc radius in units of ℓ², 4(L/(Nħ) + 1), equals 2mN[1 + (2 − m)/(mN)]. -/
theorem disc_radius_squared_with_finite_size_correction (n p : ℝ) (hn : 0 < n) (hp : 0 < p) :
    4 * (p * n * (n - 1) / 2 / n + 1) = 2 * p * n * (1 + (2 - p) / (p * n)) := by
  field_simp
  ring

/-- With K = m(N − 1) and K + 1 ≠ 0, the relative excess of the filling ν = N/(K + 1) over 1/m is mν − 1 = (m − 1)/(K + 1). -/
theorem relative_excess_of_filling (n p : ℝ) (hn : 0 < n) (hp : 0 < p) (hne : p * (n - 1) + 1 ≠ 0) :
    p * n / (p * (n - 1) + 1) - 1 = (p - 1) / (p * (n - 1) + 1) := by
  field_simp
  ring

end AngularMomentumRadiusAndFillingOf
